import Mathlib

/-!
# Nickel pulse plating: the error of using the total current in the Sand equation

Nickel deposition and proton reduction share a galvanostatic pulse on a flat electrode in a still, unbuffered, semi-infinite bath. The proton current density a and the nickel current density b are constant, with cathodic currents counted as positive. Protons start at uniform concentration c0 and move only by diffusion, with coefficient d. Q is the Faraday constant and Vs the molar volume of the dense nickel deposit. All these quantities are positive.

The Sand equation, taken as given, says that the surface protons run out at ts = π·d·Q²·c0²/(4a²). Wrongly inserting the total current density a + b in place of a gives the time tw = π·d·Q²·c0²/(4(a + b)²). Faraday's law, with two electrons per nickel atom, turns tw into the wrong estimate Vs·b·tw/(2Q) of the nickel thickness at proton depletion.
-/

open Real

namespace NickelPulsePlatingTheErrorOf

/-- At fixed proton current density a, the wrong thickness estimate, obtained with the total current in the Sand equation, has the derivative (π·Vs·Q·d·c0²/8)·(a − b)/(a + b)³ with respect to the nickel current density b. -/
theorem deriv_wrong_thickness_wrt_nickel_current (d a b c0 Q Vs : ℝ) (hd : 0 < d) (ha : 0 < a) (hb : 0 < b) (hc0 : 0 < c0) (hQ : 0 < Q)
    (hVs : 0 < Vs) :
    deriv (fun b ↦ Vs * b * (π * d * Q ^ 2 * c0 ^ 2 / (4 * (a + b) ^ 2)) / (2 * Q)) b = π * Vs * Q * d * c0 ^ 2 / 8 * (a - b) / (a + b) ^ 3 := by
  have hder : HasDerivAt (fun b ↦ Vs * b * (π * d * Q ^ 2 * c0 ^ 2 / (4 * (a + b) ^ 2)) / (2 * Q)) _ b :=
    (((hasDerivAt_id' _).const_mul Vs).fun_mul ((hasDerivAt_const _ (π * d * Q ^ 2 * c0 ^ 2)).fun_div ((((hasDerivAt_id' _).const_add a).fun_pow 2).const_mul 4) (by positivity))).div_const (2 * Q)
  rw [hder.deriv]
  field_simp
  ring

/-- The ratio of the wrong depletion time tw to the Sand time ts of the protons equals the square of the protons' share a/(a + b) of the total current. -/
theorem wrong_time_over_sand_time_eq_proton_share_sq (d a b c0 Q ts tw : ℝ) (hd : 0 < d) (ha : 0 < a) (hb : 0 < b) (hc0 : 0 < c0) (hQ : 0 < Q)
    (ets : ts = π * d * Q ^ 2 * c0 ^ 2 / (4 * a ^ 2))
    (etw : tw = π * d * Q ^ 2 * c0 ^ 2 / (4 * (a + b) ^ 2)) :
    tw / ts = (a / (a + b)) ^ 2 := by
  subst etw ets
  field_simp

end NickelPulsePlatingTheErrorOf
